import Mathlib

/-!
# Charged-particle densities in a global model of an electronegative discharge

A uniform steady discharge of volume zV and gas density zn contains electrons and singly charged ions with densities nₑ, n₊, n₋. Quasineutrality gives n₊ = (1+α)nₑ, where α = n₋/nₑ is the electronegativity. Negative ions form by attachment (rate coefficient zK) and disappear only by ion–ion recombination (rate coefficient zR), so zK·zn·nₑ = zR·n₊·n₋. Positive ions form by electron-impact ionization and disappear by recombination or at the wall, with frequency znu. Their ratio of wall loss to recombination loss is x = znu/(zR·n₋).

The electrons absorb the power zP; zE is the collisional energy cost per electron–ion pair in volts, and zq is the elementary charge. Without wall loss, the ionization rate coefficient equals zK, and power balance gives nₑ = zP/(zq·zE·zK·zn·zV). With wall loss, the negative-ion balance gives 1+α = zn·zK·x/znu.
-/

open Real

namespace ChargedParticleDensitiesInAGlobal

/-- With the electron density nₑ = zP/(zq·zE·zK·zn·zV) of a discharge without wall loss, the expression zK·zn·nₑ/zR for the ion density product n₊·n₋ equals zP/(zq·zE·zV·zR). The gas density zn and the rate coefficient zK cancel. -/
theorem ion_density_product_without_wall_loss (zP zE zK zR zn zV zq : ℝ) (hzP : 0 < zP) (hzE : 0 < zE) (hzK : 0 < zK) (hzR : 0 < zR)
    (hzn : 0 < zn) (hzV : 0 < zV) (hzq : 0 < zq) :
    zK * zn * (zP / (zq * zE * zK * zn * zV)) / zR = zP / (zq * zE * zV * zR) := by
  field_simp

/-- For the negative-ion density n₋ = znu/(zR·x) and a nonzero electronegativity α = zn·zK·x/znu − 1, the electron density n₋/α equals znu²/(zR·x·(zn·zK·x − znu)). -/
theorem electron_density_in_terms_of_wall_loss_ratio (x zK zR zn znu : ℝ) (hx : 0 < x) (hzK : 0 < zK) (hzR : 0 < zR) (hzn : 0 < zn)
    (hznu : 0 < znu) (hne : zn * zK * x / znu - 1 ≠ 0)
    (hne1 : zR * x * (zn * zK * x - znu) ≠ 0) :
    znu / (zR * x) / (zn * zK * x / znu - 1) = znu ^ 2 / (zR * x * (zn * zK * x - znu)) := by
  field_simp

end ChargedParticleDensitiesInAGlobal
